import Mathlib

/-!
# Integrands for the stress spectrum of a solder joint on a board with one vibration mode

A solder joint sits on a board modelled as one linear mode with natural frequency fₙ and damping ratio z. The mounting acceleration is Gaussian noise of constant spectral density, and the joint stress is proportional to the board's deflection. With u = ν/fₙ the ratio of the frequency ν to the natural frequency, the stress spectrum is proportional to 1/Q(u), where Q(u) = (1 − u²)² + 4z²u². The rms stress and the characteristic frequency, which enter the fatigue damage rate, follow from J₀ = ∫ du/Q(u) and J₂ = ∫ u² du/Q(u), both taken from 0 to ∞. The theorems are the pointwise identities between integrands behind the two substitutions used to evaluate these integrals, u → 1/u and w = u − 1/u. Both assume u > 0, z > 0 and nonzero denominators.
-/

open Real

namespace IntegrandsForTheStressSpectrumOf

/-- The integrand of J₀ evaluated at 1/u and multiplied by the Jacobian factor 1/u² equals u²/Q(u), the integrand of J₂. -/
theorem j0_integrand_under_inversion_eq_j2_integrand (u z : ℝ) (hu : 0 < u) (hz : 0 < z)
    (hne : (1 - (1 / u) ^ 2) ^ 2 + 4 * z ^ 2 * (1 / u) ^ 2 ≠ 0)
    (hne1 : (1 - u ^ 2) ^ 2 + 4 * z ^ 2 * u ^ 2 ≠ 0) :
    1 / ((1 - (1 / u) ^ 2) ^ 2 + 4 * z ^ 2 * (1 / u) ^ 2) / u ^ 2 = u ^ 2 / ((1 - u ^ 2) ^ 2 + 4 * z ^ 2 * u ^ 2) := by
  field_simp
  ring

/-- The sum (1 + u²)/Q(u) of the integrands of J₀ and J₂ equals (dw/du)/(w² + 4z²), where w = u − 1/u. -/
theorem sum_of_integrands_eq_lorentzian_in_w_times_derivative (u z : ℝ) (hu : 0 < u) (hz : 0 < z) (hne : (1 - u ^ 2) ^ 2 + 4 * z ^ 2 * u ^ 2 ≠ 0)
    (hne1 : (u - 1 / u) ^ 2 + 4 * z ^ 2 ≠ 0) :
    (1 + u ^ 2) / ((1 - u ^ 2) ^ 2 + 4 * z ^ 2 * u ^ 2) = deriv (fun u ↦ u - 1 / u) u / ((u - 1 / u) ^ 2 + 4 * z ^ 2) := by
  have hder : HasDerivAt (fun u ↦ u - 1 / u) _ u :=
    (hasDerivAt_id' _).fun_sub ((hasDerivAt_const _ 1).fun_div (hasDerivAt_id' _) (by positivity))
  rw [hder.deriv]
  field_simp
  ring

end IntegrandsForTheStressSpectrumOf
